import Mathlib

/-!
# Strain and strength of an oxide shell around a melting solder sphere

A solder sphere of radius a fills a closed, thin oxide shell, and both are free of stress before the metal melts. The shell is linear elastic and isotropic, with Young's modulus Y, Poisson's ratio nu, biaxial modulus Ms = Y/(1 − nu) and tensile strength s. The liquid still fills the shell and has the constant bulk modulus K. At zero pressure, measured from the outside pressure, it would exceed the unstressed cavity volume by the fraction b.

The hoop strain x is the fractional increase of the shell radius. For a shell of thickness h, the stiffness ratio is L = 2·Y·h/((1 − nu)·K·a), and the volume balance gives the melting expansion that belongs to strain x as (1 + x)³·exp(L·x) − 1. To first order in b, the strain is b/(3 + L). The critical shell thickness is hcs.
-/

open Real

namespace StrainAndStrengthOfAnOxide

/-- The derivative of the melting expansion with respect to the hoop strain x, taken at zero strain, is 3 + L. -/
theorem deriv_melting_expansion_at_zero_strain (L : ℝ) (hL : 0 < L) :
    deriv (fun x ↦ (1 + x) ^ 3 * exp (L * x) - 1) 0 = 3 + L := by
  have hder : HasDerivAt (fun x ↦ (1 + x) ^ 3 * exp (L * x) - 1) _ 0 :=
    ((((hasDerivAt_id' _).const_add 1).fun_pow 3).fun_mul ((hasDerivAt_id' _).const_mul L).exp).sub_const 1
  rw [hder.deriv]
  norm_num

/-- At the shell thickness hcs = (K·a/2)·(b/s − 3·(1 − nu)/Y), the in-plane stress to first order in b equals the strength s. -/
theorem first_order_stress_at_critical_thickness_eq_strength (a Y K b s nu Ms hcs : ℝ) (ha : 0 < a) (hY : 0 < Y) (hK : 0 < K) (hb : 0 < b)
    (hs : 0 < s) (hnu : 0 < nu) (hne : 1 - nu ≠ 0)
    (hne1 : 3 + 2 * Y * hcs / ((1 - nu) * K * a) ≠ 0) (hne2 : (1 - nu) * K * a ≠ 0)
    (eMs : Ms = Y / (1 - nu)) (ehcs : hcs = K * a / 2 * (b / s - 3 * (1 - nu) / Y)) :
    Ms * (b / (3 + 2 * Y * hcs / ((1 - nu) * K * a))) = s := by
  subst ehcs eMs
  field_simp
  ring

end StrainAndStrengthOfAnOxide
